import Mathlib

/-!
# Trapping and temperature in the infiltration of a polymer film

Diethylzinc vapour diffuses into a polymer film on an impermeable substrate and binds reversibly to immobile pyridine groups of density N. Binding is in local equilibrium with constant K, and filling is dilute. Trapping enters through R = 1 + NK. With D the diffusivity of mobile molecules, the delay at the substrate (the time integral of 1 − c/c_s there, c being the mobile concentration and c_s its fixed surface value) is proportional to R/D. The uptake in a pulse too short to reach the substrate is proportional to √(RD).

In the theorem on doubled site density, g is NK before the doubling. In the temperature derivatives, b is 1/(k_B T), NK = g·exp(eb·b) with constant prefactor g and binding energy eb, and D is proportional to exp(−ed·b) with activation energy ed. Constant factors of delay and uptake are omitted inside the logarithms.
-/

open Real

namespace TrappingAndTemperatureInTheInfiltration

/-- Doubling the density of pyridine groups multiplies the trapping factor R = 1 + g by 2 − 1/(1 + g). -/
theorem trapping_factor_ratio_of_doubled_site_density (g : ℝ) (hg : 0 < g) :
    (1 + 2 * g) / (1 + g) = 2 - 1 / (1 + g) := by
  field_simp
  ring

/-- The derivative of the logarithm of the delay with respect to 1/(k_B T) is the activation energy of diffusion plus the binding energy weighted by NK/(1 + NK). -/
theorem deriv_log_delay_wrt_inverse_temperature (g b eb ed : ℝ) (hg : 0 < g) (hb : 0 < b) (heb : 0 < eb) (hed : 0 < ed) :
    deriv (fun b ↦ log (1 + g * exp (eb * b)) + ed * b) b = ed + eb * g * exp (eb * b) / (1 + g * exp (eb * b)) := by
  have hder : HasDerivAt (fun b ↦ log (1 + g * exp (eb * b)) + ed * b) _ b :=
    (((((hasDerivAt_id' _).const_mul eb).exp.const_mul g).const_add 1).log (by positivity)).fun_add ((hasDerivAt_id' _).const_mul ed)
  rw [hder.deriv]
  ring

/-- The derivative of the logarithm of the pulse uptake with respect to 1/(k_B T) is half the difference between the binding energy weighted by NK/(1 + NK) and the activation energy of diffusion. -/
theorem deriv_log_pulse_uptake_wrt_inverse_temperature (g b eb ed : ℝ) (hg : 0 < g) (hb : 0 < b) (heb : 0 < eb) (hed : 0 < ed) :
    deriv (fun b ↦ log (√((1 + g * exp (eb * b)) * exp ((-ed) * b)))) b = (eb * g * exp (eb * b) / (1 + g * exp (eb * b)) - ed) / 2 := by
  have hder : HasDerivAt (fun b ↦ log (√((1 + g * exp (eb * b)) * exp ((-ed) * b)))) _ b :=
    ((((((hasDerivAt_id' _).const_mul eb).exp.const_mul g).const_add 1).fun_mul ((hasDerivAt_id' _).const_mul (-ed)).exp).sqrt (by positivity)).log (by positivity)
  rw [hder.deriv]
  field_simp
  rw [Real.sq_sqrt (by positivity)]
  ring

end TrappingAndTemperatureInTheInfiltration
